import Mathlib

/-!
# Conjugate-gradient convergence of a polarizability: two identities in the condition number

The static polarizability α of a closed-shell molecule is the maximum of the Hylleraas functional α[U] = −4(2μ·U + U·MU). Here U holds the amplitudes mixing occupied and empty orbitals, μ holds the matrix elements of the coordinate along the field, and the response matrix M is assumed symmetric and positive definite. Conjugate gradients, started from U = 0 and preconditioned by the diagonal matrix D of positive orbital gaps, give estimates α[Uₙ] with relative errors δₙ = 1 − α[Uₙ]/α.

The symbol k stands for the condition number of D^(−1/2) M D^(−1/2), its largest eigenvalue divided by its smallest. The Chebyshev bound on δₙ uses q = (√k − 1)/(√k + 1) and x₀ = (k + 1)/(k − 1). For the example D = 1, M = diag(1, k), μ = (1, 1), the values α = 4(1 + 1/k) and α[U₁] = 16/(1 + k) are taken as given.
-/

open Real

namespace ConjugateGradientConvergenceOfAPolarizability

/-- For positive k with k ≠ 1 and √k ≠ 1, the mean of the convergence factor q = (√k − 1)/(√k + 1) and its reciprocal equals the Chebyshev argument x₀ = (k + 1)/(k − 1). -/
theorem mean_of_convergence_factor_and_inverse_eq_chebyshev_argument (k : ℝ) (hk : 0 < k) (hne : √k - 1 ≠ 0) (hne1 : k - 1 ≠ 0) :
    ((√k - 1) / (√k + 1) + (√k + 1) / (√k - 1)) / 2 = (k + 1) / (k - 1) := by
  grind

/-- For k > 0, the one-step estimate 16/(1 + k) of the polarizability 4(1 + 1/k) has the relative error (k − 1)²/(k + 1)². -/
theorem first_step_relative_error_in_two_pair_example (k : ℝ) (hk : 0 < k) :
    1 - 16 / (1 + k) / (4 * (1 + 1 / k)) = (k - 1) ^ 2 / (k + 1) ^ 2 := by
  field_simp
  ring

end ConjugateGradientConvergenceOfAPolarizability
